import Mathlib

/-!
# Distance between a displaced self-aligned via and a recessed neighbouring line

Parallel metal lines are separated by dielectric walls of width Ss, and their tops are recessed by the depth Rs below the wall tops. All faces are vertical or horizontal, with sharp corners. A fully self-aligned via, as wide as a line, is displaced by Xs toward the neighbouring line, so that its head rests on the intact wall without reaching beyond it. In cross-section, P is the lower corner of the head facing the neighbour, and Q is the neighbour's upper corner facing the via. They are separated horizontally by the lateral gap Us = Ss − Xs and vertically by Rs. Their straight distance is D = √(Us² + Rs²) = √((Ss − Xs)² + Rs²). The sum L = Us + Rs is the length of the bent path from P to Q along the wall's top and side. All variables in the theorems are positive lengths.
-/

open Real

namespace DistanceBetweenADisplacedSelfAligned

/-- The squared length of the bent path exceeds the squared straight distance between the corners by twice the product of lateral gap and recess: L² − D² = 2·Us·Rs. -/
theorem bent_path_sq_sub_distance_sq_eq_cross_term (Us Rs : ℝ) (hUs : 0 < Us) (hRs : 0 < Rs) :
    (Us + Rs) ^ 2 - (Us ^ 2 + Rs ^ 2) = 2 * Us * Rs := by
  ring

/-- At fixed wall width and recess, the derivative of the corner distance D with respect to the displacement Xs is −(Ss − Xs)/D. -/
theorem deriv_corner_distance_wrt_displacement (Rs Ss Xs : ℝ) (hRs : 0 < Rs) (hSs : 0 < Ss) (hXs : 0 < Xs)
    (hne : √((Ss - Xs) ^ 2 + Rs ^ 2) ≠ 0) :
    deriv (fun Xs ↦ √((Ss - Xs) ^ 2 + Rs ^ 2)) Xs = (-(Ss - Xs)) / √((Ss - Xs) ^ 2 + Rs ^ 2) := by
  have hder : HasDerivAt (fun Xs ↦ √((Ss - Xs) ^ 2 + Rs ^ 2)) _ Xs :=
    ((((hasDerivAt_id' _).const_sub Ss).fun_pow 2).add_const (Rs ^ 2)).sqrt (by positivity)
  rw [hder.deriv]
  ring

/-- For a positive recess, the derivative of the corner distance D with respect to the displacement vanishes at Xs = Ss, where P stands directly above Q. -/
theorem deriv_corner_distance_eq_zero_at_displacement_eq_wall_width (Rs Ss : ℝ) (hRs : 0 < Rs) (hSs : 0 < Ss) :
    deriv (fun Xs ↦ √((Ss - Xs) ^ 2 + Rs ^ 2)) Ss = 0 := by
  have hder : HasDerivAt (fun Xs ↦ √((Ss - Xs) ^ 2 + Rs ^ 2)) _ Ss :=
    ((((hasDerivAt_id' _).const_sub Ss).fun_pow 2).add_const (Rs ^ 2)).sqrt (by positivity)
  rw [hder.deriv]
  ring

/-- At fixed recess, the excess L − D of the bent path over the straight distance has the derivative 1 − Us/D with respect to the lateral gap Us. -/
theorem deriv_bent_path_excess_wrt_lateral_gap (Us Rs : ℝ) (hUs : 0 < Us) (hRs : 0 < Rs) :
    deriv (fun Us ↦ Us + Rs - √(Us ^ 2 + Rs ^ 2)) Us = 1 - Us / √(Us ^ 2 + Rs ^ 2) := by
  have hder : HasDerivAt (fun Us ↦ Us + Rs - √(Us ^ 2 + Rs ^ 2)) _ Us :=
    ((hasDerivAt_id' _).add_const Rs).fun_sub ((((hasDerivAt_id' _).fun_pow 2).add_const (Rs ^ 2)).sqrt (by positivity))
  rw [hder.deriv]
  ring

/-- Twice the squared corner distance minus the squared length of the bent path equals the square of the difference between lateral gap and recess: 2D² − L² = (Us − Rs)². -/
theorem twice_distance_sq_sub_bent_path_sq_eq_sq_difference (Us Rs : ℝ) (hUs : 0 < Us) (hRs : 0 < Rs) :
    2 * (Us ^ 2 + Rs ^ 2) - (Us + Rs) ^ 2 = (Us - Rs) ^ 2 := by
  ring

end DistanceBetweenADisplacedSelfAligned
